import Mathlib

/-!
# Channel charge and its drain share in a double-gate transistor

An n-channel double-gate transistor has an undoped body, with potential flat across its thickness, Boltzmann electrons and constant mobility. The gate voltage is vg, the work-function offset off, the thermal voltage ph, and the capacitance per area of both gates together c0. The mobile charge per area is −c0·ph·u, its magnitude also being q0·exp((ψ − V)/ph), with body potential ψ and electron quasi-Fermi potential V. Hence V = vg − off − ph·log(c0·ph/q0) − ph·(u + log u).

Let a and b be the values of u + 1 at source and drain. In the steady profile, weighting the charge by the distance from the source divided by the channel length gives the drain charge. In units of −(channel area)·c0·ph it is 2(2a³ + 4a²b + 6ab² + 3b³)/(15(a + b)²) − 1/2; exchanging a and b gives the source charge. satshare is the drain's share of the total for b = 1.
-/

open Real

namespace ChannelChargeAndItsDrainShare

/-- The mobile charge per area times the derivative of the quasi-Fermi potential with respect to u, at fixed gate voltage, equals c0·ph²·(u + 1). -/
theorem charge_times_potential_derivative (vg c0 u ph q0 off : ℝ) (hvg : 0 < vg) (hc0 : 0 < c0) (hu : 0 < u) (hph : 0 < ph)
    (hq0 : 0 < q0) (hoff : 0 < off) :
    (-c0) * ph * u * deriv (fun u ↦ vg - off - ph * log (c0 * ph / q0) - ph * (u + log u)) u = c0 * ph ^ 2 * (u + 1) := by
  have hder : HasDerivAt (fun u ↦ vg - off - ph * log (c0 * ph / q0) - ph * (u + log u)) _ u :=
    (((hasDerivAt_id' _).fun_add ((hasDerivAt_id' _).log (by positivity))).const_mul ph).const_sub (vg - off - ph * log (c0 * ph / q0))
  rw [hder.deriv]
  field_simp

/-- When u + 1 has the same value a at source and drain, the closed form for the drain charge, in the units above, equals (a − 1)/2. -/
theorem drain_charge_for_equal_ends (a : ℝ) (ha : 0 < a) :
    2 * (2 * a ^ 3 + 4 * a ^ 2 * a + 6 * a * a ^ 2 + 3 * a ^ 3) / (15 * (a + a) ^ 2) - 1 / 2 = (a - 1) / 2 := by
  field_simp
  ring

/-- With b = 1 at the drain, the closed form for the drain charge equals (8a² + 9a + 3)/(10(a + 1)(2a + 1)) times the sum of the drain and source charges. -/
theorem drain_charge_eq_share_mul_total_in_saturation (a satshare : ℝ) (ha : 0 < a)
    (esatshare : satshare = (8 * a ^ 2 + 9 * a + 3) / (10 * (a + 1) * (2 * a + 1))) :
    2 * (2 * a ^ 3 + 4 * a ^ 2 * 1 + 6 * a * 1 ^ 2 + 3 * 1 ^ 3) / (15 * (a + 1) ^ 2) - 1 / 2 = satshare * (2 * (2 * a ^ 3 + 4 * a ^ 2 * 1 + 6 * a * 1 ^ 2 + 3 * 1 ^ 3) / (15 * (a + 1) ^ 2) - 1 / 2 + (2 * (2 * 1 ^ 3 + 4 * 1 ^ 2 * a + 6 * 1 * a ^ 2 + 3 * a ^ 3) / (15 * (a + 1) ^ 2) - 1 / 2)) := by
  subst esatshare
  field_simp
  ring

end ChannelChargeAndItsDrainShare
